import Mathlib

/-!
# Strain relaxation of a Si₀.₅Ge₀.₅ layer on Si(001) and the inference of its dislocation constants

A Si₀.₅Ge₀.₅ layer of thickness H on Si(001) relaxes through two orthogonal arrays of misfit dislocations. Elasticity is linear with biaxial modulus Mb, and the dislocations do not interact. F0 and ee are the magnitudes of the in-plane strain in the coherent layer and after relaxation. be is the in-plane edge component of the Burgers vector. The dislocation energy per length is Kl·log(q·H), where q is the core parameter divided by the Burgers length. With Aa = Kl/(Mb·be), the equilibrium strain is Aa·log(q·H)/H, and its maximum over H is the misfit limit.

Two relaxed layers in equilibrium serve to infer Aa and q. S1 and S2 are their products of residual strain and thickness, and Lm is the logarithm of the second thickness over the first. Then Aa = (S2 − S1)/Lm, and log(q · first thickness) = S1/Aa.
-/

open Real

namespace StrainRelaxationOfASiGe

/-- The derivative of the total energy per area with respect to the residual strain is 2·Mb·H times the difference between the residual strain and its equilibrium value. -/
theorem deriv_total_energy_wrt_residual_strain (Mb H ee F0 be Kl q : ℝ) (hMb : 0 < Mb) (hH : 0 < H) (hee : 0 < ee) (hF0 : 0 < F0)
    (hbe : 0 < be) (hKl : 0 < Kl) (hq : 0 < q) :
    deriv (fun ee ↦ Mb * H * ee ^ 2 + 2 * (F0 - ee) / be * Kl * log (q * H)) ee = 2 * Mb * H * (ee - Kl / (Mb * be * H) * log (q * H)) := by
  have hder : HasDerivAt (fun ee ↦ Mb * H * ee ^ 2 + 2 * (F0 - ee) / be * Kl * log (q * H)) _ ee :=
    (((hasDerivAt_id' _).fun_pow 2).const_mul (Mb * H)).fun_add ((((((hasDerivAt_id' _).const_sub F0).const_mul 2).div_const be).mul_const Kl).mul_const (log (q * H)))
  rw [hder.deriv]
  field_simp
  ring

/-- The equilibrium strain Aa·log(q·H)/H changes with the layer thickness at the rate Aa·(1 − log(q·H))/H². -/
theorem deriv_equilibrium_strain_wrt_thickness (H q Aa : ℝ) (hH : 0 < H) (hq : 0 < q) (hAa : 0 < Aa) :
    deriv (fun H ↦ Aa * log (q * H) / H) H = Aa * (1 - log (q * H)) / H ^ 2 := by
  have hder : HasDerivAt (fun H ↦ Aa * log (q * H) / H) _ H :=
    ((((hasDerivAt_id' _).const_mul q).log (by positivity)).const_mul Aa).fun_div (hasDerivAt_id' _) (by positivity)
  rw [hder.deriv]
  field_simp

/-- The logarithm of q times the first thickness, written as S1·Lm/(S2 − S1), has the derivative −S1·Lm/(S2 − S1)² with respect to S2 at fixed S1 and Lm. -/
theorem deriv_log_core_constant_wrt_second_product (S1 S2 Lm : ℝ) (hS1 : 0 < S1) (hS2 : 0 < S2) (hLm : 0 < Lm) (hne : S2 - S1 ≠ 0) :
    deriv (fun S2 ↦ S1 * Lm / (S2 - S1)) S2 = (-S1) / (S2 - S1) * Lm / (S2 - S1) := by
  have hder : HasDerivAt (fun S2 ↦ S1 * Lm / (S2 - S1)) _ S2 :=
    (hasDerivAt_const _ (S1 * Lm)).fun_div ((hasDerivAt_id' _).sub_const S1) hne
  rw [hder.deriv]
  field_simp
  ring

/-- The logarithm of the misfit limit, up to a term that depends only on the first thickness, has the derivative (1 + S1/(S2 − S1) − 1/Lm)·Lm/(S2 − S1) with respect to S1 at fixed S2 and Lm. -/
theorem deriv_log_misfit_limit_wrt_first_product (S1 S2 Lm : ℝ) (hS1 : 0 < S1) (hS2 : 0 < S2) (hLm : 0 < Lm) (hne : S2 - S1 ≠ 0) :
    deriv (fun S1 ↦ log ((S2 - S1) / Lm) + S1 * Lm / (S2 - S1)) S1 = (1 + S1 / (S2 - S1) - 1 / Lm) * Lm / (S2 - S1) := by
  have hder : HasDerivAt (fun S1 ↦ log ((S2 - S1) / Lm) + S1 * Lm / (S2 - S1)) _ S1 :=
    ((((hasDerivAt_id' _).const_sub S2).div_const Lm).log (by positivity)).fun_add (((hasDerivAt_id' _).mul_const Lm).fun_div ((hasDerivAt_id' _).const_sub S2) hne)
  rw [hder.deriv]
  field_simp
  ring

end StrainRelaxationOfASiGe
